import Mathlib

/-!
# Effective size of a cylindrical plasma for ion loss to the walls

A steady, quasineutral discharge fills a cylinder of radius Rs and length Ls, with sheaths of zero thickness. Ions are created by electron impact in the volume π·Rs²·Ls. There is no volume recombination, and ions leave at the Bohm speed through the two end discs, of total area 2π·Rs², and the side wall, of area 2π·Rs·Ls. The edge ratios hl and hr are the sheath-edge density averaged over the end discs and over the side wall, respectively, each divided by the volume-averaged density. Weighting each area by its edge ratio and adding gives the effective loss area. The effective size is the volume divided by this area, so the wall-loss frequency per ion is the Bohm speed divided by the effective size. Rs, Ls, hl and hr are all positive.
-/

open Real

namespace EffectiveSizeOfACylindricalPlasma

/-- The volume of the cylinder divided by its effective loss area, which is the effective size, equals Rs·Ls / (2(Rs·hl + Ls·hr)). -/
theorem volume_div_effective_loss_area (Rs Ls hl hr : ℝ) (hRs : 0 < Rs) (hLs : 0 < Ls) (hhl : 0 < hl) (hhr : 0 < hr) :
    π * Rs ^ 2 * Ls / (2 * π * Rs ^ 2 * hl + 2 * π * Rs * Ls * hr) = Rs * Ls / (2 * (Rs * hl + Ls * hr)) := by
  field_simp

/-- The reciprocal of the effective size, 2(Rs·hl + Ls·hr) / (Rs·Ls), is the sum of an end-disc term 2·hl/Ls and a side-wall term 2·hr/Rs. -/
theorem inverse_effective_size_eq_end_add_side (Rs Ls hl hr : ℝ) (hRs : 0 < Rs) (hLs : 0 < Ls) (hhl : 0 < hl) (hhr : 0 < hr) :
    2 * (Rs * hl + Ls * hr) / (Rs * Ls) = 2 * hl / Ls + 2 * hr / Rs := by
  field_simp

end EffectiveSizeOfACylindricalPlasma
